import Mathlib

/-!
# Surface intensity and growth contrast in photo-assisted film growth

Monochromatic light falls normally from a gas of index 1 onto a transparent film of refractive index v on a substrate. Just inside the film surface, the ratio of upward to downward wave has modulus u and phase ph. The surface intensity relative to the incident intensity is
I = 4(1 + u² + 2u cos ph) / ((v + 1)² + (v − 1)²u² − 2(v² − 1)u cos ph).
An adsorbate, assumed not to perturb the field, is converted by one-photon absorption, giving growth per cycle g = g₀(1 − exp(−dI)). The dose d is cross-section times incident photon fluence, and g₀ is the growth at full conversion. The contrast is (g₊ − g₋)/(g₊ + g₋), with g₊ and g₋ the growth at intensity maxima and minima. With q the minimum of I and the maxima taken as saturated (g₊ = g₀), the contrast is exp(−dq)/(2 − exp(−dq)).
-/

open Real

namespace SurfaceIntensityAndGrowthContrastIn

/-- With no reflection from the film–substrate interface (u = 0), the relative surface intensity equals 4/(v + 1)², whatever the phase ph. -/
theorem surface_intensity_without_buried_reflection (v ph : ℝ) (hv : 0 < v)
    (hne : (v + 1) ^ 2 + (v - 1) ^ 2 * 0 ^ 2 - 2 * (v ^ 2 - 1) * 0 * cos ph ≠ 0) :
    4 * (1 + 0 ^ 2 + 2 * 0 * cos ph) / ((v + 1) ^ 2 + (v - 1) ^ 2 * 0 ^ 2 - 2 * (v ^ 2 - 1) * 0 * cos ph) = 4 / (v + 1) ^ 2 := by
  ring

/-- At film index v = 1, the formula for the relative surface intensity equals 1 + u² + 2u cos ph. -/
theorem surface_intensity_at_unit_film_index (u ph : ℝ) (hu : 0 < u)
    (hne : (1 + 1) ^ 2 + (1 - 1) ^ 2 * u ^ 2 - 2 * (1 ^ 2 - 1) * u * cos ph ≠ 0) :
    4 * (1 + u ^ 2 + 2 * u * cos ph) / ((1 + 1) ^ 2 + (1 - 1) ^ 2 * u ^ 2 - 2 * (1 ^ 2 - 1) * u * cos ph) = 1 + u ^ 2 + 2 * u * cos ph := by
  ring

/-- For minimum intensity q > 0, the expression exp(−dq)/(2 − exp(−dq)) for the contrast with saturated maxima has derivative −2q with respect to the dose d at d = 0. -/
theorem saturated_maxima_contrast_dose_derivative_at_zero (q : ℝ) (hq : 0 < q) (hne : 2 - exp ((-0) * q) ≠ 0) :
    deriv (fun d ↦ exp ((-d) * q) / (2 - exp ((-d) * q))) 0 = (-2) * q := by
  have hder : HasDerivAt (fun d ↦ exp ((-d) * q) / (2 - exp ((-d) * q))) _ 0 :=
    ((hasDerivAt_id' _).fun_neg.mul_const q).exp.fun_div (((hasDerivAt_id' _).fun_neg.mul_const q).exp.const_sub 2) (by positivity)
  rw [hder.deriv]
  simp
  ring

end SurfaceIntensityAndGrowthContrastIn
